import Mathlib

/-!
# Step coverage of silicon deposition in a spherical void with a circular window

Silicon grows from Si₂H₆ in a spherical void of radius R, whose planar circular window of radius a faces a reservoir supplying the molecular flux F₀. Transport is steady and collisionless, at fixed geometry, without surface diffusion. A molecule striking the wall deposits two Si atoms with sticking probability s or is re-emitted with a cosine distribution, so the wall flux F is uniform.

The window removes the fraction f = (1 − √(1 − a²/R²))/2 of the sphere's surface; its planar area is πa² = 4πR²f(1 − f). The step coverage is eta = F/F₀; the theorems take its value f/(f + s(1 − f)) as given. The deposition rate, in Si atoms per area and time, is J = 2s·eta·F₀. Dsym is the depletion parameter s(1 − f)/f, and k is a positive factor multiplying s, and hence Dsym.
-/

open Real

namespace StepCoverageOfSiliconDepositionIn

/-- The coverage eta = f/(f + s(1 − f)) satisfies the wall flux balance in units of F₀: the direct supply f plus the re-emitted contribution (1 − f)(1 − s)·eta equals eta. -/
theorem step_coverage_satisfies_wall_flux_balance (f s eta : ℝ) (hf : 0 < f) (hs : 0 < s) (hne : f + s * (1 - f) ≠ 0)
    (eeta : eta = f / (f + s * (1 - f))) :
    f + (1 - f) * (1 - s) * eta = eta := by
  subst eeta
  grind

/-- In units of R²F₀, the inflow 4πf(1 − f) through the window equals the rate of wall impacts 4π(1 − f)·eta times s + (1 − s)f, the probability that a striking molecule sticks or is re-emitted out through the window. -/
theorem window_inflow_equals_sticking_plus_escape (f s eta : ℝ) (hf : 0 < f) (hs : 0 < s) (hne : f + s * (1 - f) ≠ 0)
    (eeta : eta = f / (f + s * (1 - f))) :
    4 * π * f * (1 - f) = 4 * π * (1 - f) * eta * (s + (1 - s) * f) := by
  subst eeta
  grind

/-- The step coverage equals 1/(1 + Dsym), where Dsym = s(1 − f)/f. -/
theorem step_coverage_in_terms_of_depletion_parameter (f s Dsym eta : ℝ) (hf : 0 < f) (hs : 0 < s) (hne : f + s * (1 - f) ≠ 0)
    (hne1 : 1 + Dsym ≠ 0) (eDsym : Dsym = s * (1 - f) / f)
    (eeta : eta = f / (f + s * (1 - f))) :
    eta = 1 / (1 + Dsym) := by
  subst eeta eDsym
  field_simp

/-- Multiplying the sticking probability by k at fixed f multiplies the step coverage by (1 + Dsym)/(1 + k·Dsym). -/
theorem step_coverage_ratio_under_scaled_sticking (f s k Dsym eta : ℝ) (hf : 0 < f) (hs : 0 < s) (hk : 0 < k) (hne : f + s * (1 - f) ≠ 0)
    (hne1 : eta ≠ 0) (hne2 : f + k * s * (1 - f) ≠ 0) (hne3 : 1 + k * Dsym ≠ 0)
    (eDsym : Dsym = s * (1 - f) / f) (eeta : eta = f / (f + s * (1 - f))) :
    f / (f + k * s * (1 - f)) / eta = (1 + Dsym) / (1 + k * Dsym) := by
  subst eeta eDsym
  field_simp

/-- At fixed f, the logarithmic derivative of the step coverage with respect to the sticking probability, (s/eta)·∂eta/∂s, equals −(1 − eta). -/
theorem log_derivative_of_step_coverage_in_sticking (f s eta : ℝ) (hf : 0 < f) (hs : 0 < s) (hne : f + s * (1 - f) ≠ 0) (hne1 : eta ≠ 0)
    (eeta : eta = f / (f + s * (1 - f))) :
    s * deriv (fun s ↦ f / (f + s * (1 - f))) s / eta = -(1 - eta) := by
  subst eeta
  have hder : HasDerivAt (fun s ↦ f / (f + s * (1 - f))) _ s :=
    (hasDerivAt_const _ f).fun_div (((hasDerivAt_id' _).mul_const (1 - f)).const_add f) hne
  rw [hder.deriv]
  field_simp
  ring

/-- At s = 1, the deposition rate in units of the reservoir flux, J/F₀, equals 2f. -/
theorem deposition_rate_at_unit_sticking (f : ℝ) (hf : 0 < f) (hne : f + 1 * (1 - f) ≠ 0) :
    2 * 1 * (f / (f + 1 * (1 - f))) = 2 * f := by
  ring

/-- At s = 1, the step coverage equals f, the fraction of the sphere's surface removed by the window. -/
theorem step_coverage_at_unit_sticking (f : ℝ) (hf : 0 < f) (hne : f + 1 * (1 - f) ≠ 0) :
    f / (f + 1 * (1 - f)) = f := by
  ring

end StepCoverageOfSiliconDepositionIn
